import Mathlib

/-!
# Two algebraic steps for the Baeriswyl wavefunction at strong coupling

The half-filled Hubbard model on a finite bipartite lattice has nearest-neighbour hopping operator T and on-site repulsion U > 0. The Baeriswyl trial state is exp(−hT)|Φ⟩, where |Φ⟩ is normalised and has one electron per site. To leading order at strong coupling, its energy is (−2h + Uh²)M, with M = ⟨Φ|T²|Φ⟩. In the first theorem, x is the variational parameter h, an inverse energy, and w is U.

The optimised leading-order energy is the expectation value of an antiferromagnetic Heisenberg Hamiltonian. Bounding it from below involves S·L, where S is the spin 1/2 of one site and L is the total spin of its neighbours (ħ = 1). In the second theorem, ell is the quantum number of L. For combined spin j, S·L has the eigenvalue [j(j + 1) − ell(ell + 1) − 3/4]/2. This expression and the trial energy are premises.
-/

open Real

namespace TwoAlgebraicStepsForTheBaeriswyl

/-- For positive variational parameter x and repulsion w, the factor −2x + wx² that multiplies M in the leading-order trial energy equals w(x − 1/w)² − 1/w. -/
theorem trial_energy_factor_completed_square (x w : ℝ) (hx : 0 < x) (hw : 0 < w) :
    (-2) * x + w * x ^ 2 = w * (x - 1 / w) ^ 2 - 1 / w := by
  field_simp
  ring

/-- For ell > 0 and combined spin j = ell − 1/2, the expression [j(j + 1) − ell(ell + 1) − 3/4]/2 for the eigenvalue of S·L equals −(ell + 1)/2. -/
theorem spin_coupling_for_total_spin_ell_minus_half (ell : ℝ) (hell : 0 < ell) :
    ((ell - 1 / 2) * (ell + 1 / 2) - ell * (ell + 1) - 3 / 4) / 2 = (-(ell + 1)) / 2 := by
  ring

end TwoAlgebraicStepsForTheBaeriswyl
